import Mathlib

/-!
# Nuisance variance and training residual of a partial least squares sensor for copper polishing

Partial least squares (PLS) predicts the copper thickness removed in chemical mechanical polishing from friction spectra. The model spectrum has mutually uncorrelated parts: a removal signal of variance va along a unit pattern a, a vibration of variance vb along a unit pattern d, and noise of variance vs per band. The overlap rr = a·d lies between 0 and 1, and d = rr·a+√(1−rr²)·c, with c a unit vector orthogonal to a. Projecting onto a+tt·c, the direction of tilt tt, gives the nuisance variance N(tt) = vb·(rr+√(1−rr²)·tt)²+vs·(1+tt²). One-component PLS has N₁ = N(0) = vs+rr²·vb; two-component PLS reaches the minimum N₂ = vs·(vs+vb)/(vs+(1−rr²)·vb). At nuisance variance nn, the excess residual (mean-square training residual minus the thickness measurement's error variance) is proportional to nn/(va+nn); ff is a factor multiplying nn. These expressions are taken as given.
-/

open Real

namespace NuisanceVarianceAndTrainingResidualOf

/-- Multiplying the nuisance variance nn by ff at fixed signal variance va multiplies the excess residual by ff·(va + nn)/(va + ff·nn). -/
theorem excess_residual_ratio_under_nuisance_scaling (va ff nn : ℝ) (hva : 0 < va) (hff : 0 < ff) (hnn : 0 < nn) :
    ff * nn / (va + ff * nn) / (nn / (va + nn)) = ff * (va + nn) / (va + ff * nn) := by
  field_simp

/-- The derivative of the two-component nuisance variance N₂ with respect to the vibration variance vb, at fixed noise and overlap, is vs²·rr²/(vs + (1 − rr²)·vb)². -/
theorem deriv_two_component_nuisance_wrt_vibration_variance (vb vs rr : ℝ) (hvb : 0 < vb) (hvs : 0 < vs) (hrr : 0 < rr)
    (hne : vs + (1 - rr ^ 2) * vb ≠ 0) (hne1 : (vs + (1 - rr ^ 2) * vb) ^ 2 ≠ 0) :
    deriv (fun vb ↦ vs * (vs + vb) / (vs + (1 - rr ^ 2) * vb)) vb = vs ^ 2 * rr ^ 2 / (vs + (1 - rr ^ 2) * vb) ^ 2 := by
  have hder : HasDerivAt (fun vb ↦ vs * (vs + vb) / (vs + (1 - rr ^ 2) * vb)) _ vb :=
    (((hasDerivAt_id' _).const_add vs).const_mul vs).fun_div (((hasDerivAt_id' _).const_mul (1 - rr ^ 2)).const_add vs) hne
  rw [hder.deriv]
  ring

/-- At the tilt −rr/√(1 − rr²), which cancels the vibration, the nuisance variance equals vs/(1 − rr²), whatever the vibration variance. -/
theorem nuisance_at_vibration_cancelling_tilt (vb vs rr : ℝ) (hvb : 0 < vb) (hvs : 0 < vs) (hrr : 0 < rr) (hne : √(1 - rr ^ 2) ≠ 0)
    (hne1 : 1 - rr ^ 2 ≠ 0) :
    vb * (rr + √(1 - rr ^ 2) * ((-rr) / √(1 - rr ^ 2))) ^ 2 + vs * (1 + ((-rr) / √(1 - rr ^ 2)) ^ 2) = vs / (1 - rr ^ 2) := by
  grind

/-- The nuisance variance at a positive tilt tt minus the one-component PLS value N₁ equals vb·√(1 − rr²)·tt·(2·rr + √(1 − rr²)·tt) + vs·tt². -/
theorem nuisance_gap_between_tilted_and_untilted_direction (vb vs tt rr : ℝ) (hvb : 0 < vb) (hvs : 0 < vs) (htt : 0 < tt) (hrr : 0 < rr) :
    vb * (rr + √(1 - rr ^ 2) * tt) ^ 2 + vs * (1 + tt ^ 2) - (vs + rr ^ 2 * vb) = vb * √(1 - rr ^ 2) * tt * (2 * rr + √(1 - rr ^ 2) * tt) + vs * tt ^ 2 := by
  ring

end NuisanceVarianceAndTrainingResidualOf
